import Mathlib

/-!
# Screened s-wave structure constants on a cubic lattice

On a cubic Bravais lattice with Wigner–Seitz radius w, s orbitals a distance R apart couple through the structure constants −2w/R, with Bloch sum S(k). Replacing the regular radial solution 1/2 of Laplace's equation by 1/2 − αw/r gives the screened structure constant Sᵅ(k) = S(k)/[1 − αS(k)]. Define D(k) = 1/α − S(k). For small k, S(k) ≈ −6/(kw)² + 2α_M, where α_M is the Madelung constant. In this approximation D(k) = Δ + 6/(kw)², with Δ = 1/α − 2α_M.

In the theorems, av is the screening parameter α, Sv is −S(k), ww is w, k is the length of the wave vector, and Dq is Δ. The inverse length q satisfies Δ = 6/(qw)², so the approximate D vanishes at wave number iq. All these variables are assumed positive.
-/

open Real

namespace ScreenedSWaveStructureConstantsOn

/-- For α > 0 and S(k) < 0, the screened structure constant S(k)/[1 − αS(k)] equals 1/[α²D(k)] − 1/α, where D(k) = 1/α − S(k). -/
theorem screened_structure_constant_eq_inverse_denominator_form (av Sv : ℝ) (hav : 0 < av) (hSv : 0 < Sv) :
    (-Sv) / (1 + av * Sv) = 1 / (av ^ 2 * (1 / av + Sv)) - 1 / av := by
  field_simp
  ring

/-- With the small-k form D = Δ + 6/(kw)² and with Δ = 6/(qw)², the term 1/(α²D) of the screened structure constant equals [1 − q²/(k² + q²)]/(α²Δ). -/
theorem small_k_inverse_denominator_eq_constant_plus_pole_term (k q ww av Dq : ℝ) (hk : 0 < k) (hq : 0 < q) (hww : 0 < ww) (hav : 0 < av)
    (eDq : Dq = 6 / (q * ww) ^ 2) :
    1 / (av ^ 2 * (Dq + 6 / (k * ww) ^ 2)) = (1 - q ^ 2 / (k ^ 2 + q ^ 2)) / (av ^ 2 * Dq) := by
  subst eDq
  field_simp
  ring

end ScreenedSWaveStructureConstantsOn
